import Mathlib

/-!
# Shrinkage of a buried void in germanium by vacancy diffusion

A gas-free spherical void of radius Rv in germanium shrinks by emitting dilute, non-interacting vacancies. Diffusion is quasi-stationary, with constant diffusivity Dv, and distant sinks hold the vacancy number density at its flat-surface equilibrium value Cv.

The thermal energy kT is th. There are nv vacancies on Ms lattice sites, each with formation free energy gf, excluding mixing entropy. The atomic volume is w, and r is the distance from the void's centre. The wall is in local equilibrium, so its excess vacancy density dC follows the Gibbs–Thomson relation dC = Cv·(exp(x/Rv) − 1), where x = 2γ·w/th is the capillary length and γ the surface energy.

A planar sink is treated by images: sd is a mirror source's distance from the void's centre, and tet is the angle at that centre between this source and a point on the wall.
-/

open Real

namespace ShrinkageOfABuriedVoidIn

/-- The derivative of the vacancy free energy in Stirling's approximation, nv·gf + th·(nv·ln(nv/Ms) − nv), with respect to the number of vacancies nv is the chemical potential gf + th·ln(nv/Ms). -/
theorem vacancy_chemical_potential (th nv Ms gf : ℝ) (hth : 0 < th) (hnv : 0 < nv) (hMs : 0 < Ms) (hgf : 0 < gf) :
    deriv (fun nv ↦ nv * gf + th * (nv * log (nv / Ms) - nv)) nv = gf + th * log (nv / Ms) := by
  have hder : HasDerivAt (fun nv ↦ nv * gf + th * (nv * log (nv / Ms) - nv)) _ nv :=
    ((hasDerivAt_id' _).mul_const gf).fun_add ((((hasDerivAt_id' _).fun_mul (((hasDerivAt_id' _).div_const Ms).log (by positivity))).fun_sub (hasDerivAt_id' _)).const_mul th)
  rw [hder.deriv]
  field_simp
  ring

/-- For the density profile Cv + dC·Rv/r, Fick's law gives an outward vacancy current 4π·Dv·Rv·dC through a sphere of radius r, independent of r. -/
theorem vacancy_current_independent_of_distance (r Rv Dv Cv dC : ℝ) (hr : 0 < r) (hRv : 0 < Rv) (hDv : 0 < Dv) (hCv : 0 < Cv)
    (hdC : 0 < dC) :
    (-4) * π * r ^ 2 * Dv * deriv (fun r ↦ Cv + dC * Rv / r) r = 4 * π * Dv * Rv * dC := by
  have hder : HasDerivAt (fun r ↦ Cv + dC * Rv / r) _ r :=
    ((hasDerivAt_const _ (dC * Rv)).fun_div (hasDerivAt_id' _) (by positivity)).const_add Cv
  rw [hder.deriv]
  field_simp
  ring

/-- The rate of change of the void's number of empty sites, −4π·Dv·Rv·Cv·(exp(x/Rv) − 1), divided by the derivative of that number, 4π·Rv³/(3w), with respect to Rv, gives the wall velocity −w·Dv·Cv·(exp(x/Rv) − 1)/Rv. -/
theorem void_wall_velocity_from_vacancy_current (Rv w Dv Cv x : ℝ) (hRv : 0 < Rv) (hw : 0 < w) (hDv : 0 < Dv) (hCv : 0 < Cv) (hx : 0 < x)
    (hne : deriv (fun Rv ↦ 4 * π * Rv ^ 3 / (3 * w)) Rv ≠ 0) :
    (-4) * π * Dv * Rv * Cv * (exp (x / Rv) - 1) / deriv (fun Rv ↦ 4 * π * Rv ^ 3 / (3 * w)) Rv = (-w) * Dv * Cv * (exp (x / Rv) - 1) / Rv := by
  have hder : HasDerivAt (fun Rv ↦ 4 * π * Rv ^ 3 / (3 * w)) _ Rv :=
    (((hasDerivAt_id' _).fun_pow 3).const_mul (4 * π)).div_const (3 * w)
  rw [hder.deriv]
  field_simp
  ring

/-- The squared distance from a point on the void wall to a source at distance sd from the centre, multiplied by (Rv/sd)², equals the squared distance from that point to the source's Kelvin image, which lies on the same ray at distance Rv²/sd from the centre. -/
theorem kelvin_image_squared_distance_relation (Rv sd tet : ℝ) (hRv : 0 < Rv) (hsd : 0 < sd) (htet : 0 < tet) :
    (Rv ^ 2 + sd ^ 2 - 2 * Rv * sd * cos tet) * (Rv / sd) ^ 2 = Rv ^ 2 + (Rv ^ 2 / sd) ^ 2 - 2 * Rv * (Rv ^ 2 / sd) * cos tet := by
  field_simp
  ring

end ShrinkageOfABuriedVoidIn
